import Mathlib

/-!
# Composition of the pool and vapour in an evaporation source fed with an alloy rod

A well-mixed molten pool holding a constant Ns moles of a binary alloy is fed by a rod at Fs moles per second and evaporates into vacuum at the same rate and fixed temperature. Solute mole fractions are xfs in the rod, xs in the pool (initially x0s) and ys in the outgoing vapour; t is time. Hertz–Knudsen evaporation, with Raoult's law for the solvent and Henry's law for the solute, gives the vapour relation ys = Ks·xs/(1 + (Ks − 1)·xs), where Ks > 0 is the constant enrichment factor. For a dilute pool, |Ks − 1|·xs ≪ 1, this is approximated by ys = Ks·xs. The solute balance is Ns·dxs/dt = Fs·(xfs − ys). The coefficient cs stands for (1 − Ks)/Ks, which is positive when Ks < 1. The comments write τ for Ns/(Fs·Ks).
-/

open Real

namespace CompositionOfThePoolAndVapour

/-- The vapour fraction Ks·xs/(1 + (Ks − 1)·xs), as a function of the pool fraction xs, has slope Ks at xs = 0. -/
theorem vapour_relation_slope_at_zero_solute_eq_enrichment_factor (Ks : ℝ) (hKs : 0 < Ks) (hne : 1 + (Ks - 1) * 0 ≠ 0) :
    deriv (fun xs ↦ Ks * xs / (1 + (Ks - 1) * xs)) 0 = Ks := by
  have hder : HasDerivAt (fun xs ↦ Ks * xs / (1 + (Ks - 1) * xs)) _ 0 :=
    ((hasDerivAt_id' _).const_mul Ks).fun_div (((hasDerivAt_id' _).const_mul (Ks - 1)).const_add 1) (by positivity)
  rw [hder.deriv]
  ring

/-- For t > 0, the pool fraction xs(t) = xfs/Ks + (x0s − xfs/Ks)·exp(−t/τ) and the vapour fraction ys(t) = xfs + (Ks·x0s − xfs)·exp(−t/τ) satisfy the solute balance Ns·dxs/dt = Fs·(xfs − ys). -/
theorem exponential_relaxation_satisfies_solute_balance (t Ns Fs Ks xfs x0s : ℝ) (ht : 0 < t) (hNs : 0 < Ns) (hFs : 0 < Fs) (hKs : 0 < Ks)
    (hxfs : 0 < xfs) (hx0s : 0 < x0s) :
    Ns * deriv (fun t ↦ xfs / Ks + (x0s - xfs / Ks) * exp ((-t) * Fs * Ks / Ns)) t = Fs * (xfs - (xfs + (Ks * x0s - xfs) * exp ((-t) * Fs * Ks / Ns))) := by
  have hder : HasDerivAt (fun t ↦ xfs / Ks + (x0s - xfs / Ks) * exp ((-t) * Fs * Ks / Ns)) _ t :=
    (((((hasDerivAt_id' _).fun_neg.mul_const Fs).mul_const Ks).div_const Ns).exp.const_mul (x0s - xfs / Ks)).const_add (xfs / Ks)
  rw [hder.deriv]
  field_simp
  ring

/-- Ks times the pool fraction xfs/Ks + (x0s − xfs/Ks)·exp(−t/τ) equals the vapour fraction xfs + (Ks·x0s − xfs)·exp(−t/τ). -/
theorem exponential_relaxation_satisfies_dilute_vapour_relation (t Ns Fs Ks xfs x0s : ℝ) (ht : 0 < t) (hNs : 0 < Ns) (hFs : 0 < Fs) (hKs : 0 < Ks)
    (hxfs : 0 < xfs) (hx0s : 0 < x0s) :
    Ks * (xfs / Ks + (x0s - xfs / Ks) * exp ((-t) * Fs * Ks / Ns)) = xfs + (Ks * x0s - xfs) * exp ((-t) * Fs * Ks / Ns) := by
  field_simp

/-- Inserting the pool fraction ys/(Ks·(1 + cs·ys)), with cs = (1 − Ks)/Ks, into the full vapour relation returns the vapour fraction ys, provided the denominators are nonzero. -/
theorem pool_fraction_yielding_given_vapour_fraction (Ks ys : ℝ) (hKs : 0 < Ks) (hys : 0 < ys)
    (hne : 1 + (Ks - 1) * (ys / (Ks * (1 + (1 - Ks) / Ks * ys))) ≠ 0)
    (hne1 : Ks * (1 + (1 - Ks) / Ks * ys) ≠ 0) :
    Ks * (ys / (Ks * (1 + (1 - Ks) / Ks * ys))) / (1 + (Ks - 1) * (ys / (Ks * (1 + (1 - Ks) / Ks * ys)))) = ys := by
  grind

/-- For positive cs and ys, the derivative of the pool fraction ys/(Ks·(1 + cs·ys)) with respect to the vapour fraction ys is 1/(Ks·(1 + cs·ys)²). -/
theorem derivative_of_pool_fraction_wrt_vapour_fraction (Ks cs ys : ℝ) (hKs : 0 < Ks) (hcs : 0 < cs) (hys : 0 < ys) :
    deriv (fun ys ↦ ys / (Ks * (1 + cs * ys))) ys = 1 / (Ks * (1 + cs * ys) ^ 2) := by
  have hder : HasDerivAt (fun ys ↦ ys / (Ks * (1 + cs * ys))) _ ys :=
    (hasDerivAt_id' _).fun_div ((((hasDerivAt_id' _).const_mul cs).const_add 1).const_mul Ks) (by positivity)
  rw [hder.deriv]
  field_simp
  ring

/-- With ys given by the full vapour relation and cs = (1 − Ks)/Ks, the product of τ, the slope dys/dxs and the rate of change (Fs/Ns)·(xfs − ys) that the solute balance gives for xs equals (1 + cs·ys)²·(xfs − ys). -/
theorem solute_balance_in_terms_of_vapour_fraction (Ns Fs Ks xs xfs : ℝ) (hNs : 0 < Ns) (hFs : 0 < Fs) (hKs : 0 < Ks) (hxs : 0 < xs)
    (hxfs : 0 < xfs) (hne : 1 + (Ks - 1) * xs ≠ 0) :
    Ns / (Fs * Ks) * deriv (fun xs ↦ Ks * xs / (1 + (Ks - 1) * xs)) xs * (Fs / Ns) * (xfs - Ks * xs / (1 + (Ks - 1) * xs)) = (1 + (1 - Ks) / Ks * (Ks * xs / (1 + (Ks - 1) * xs))) ^ 2 * (xfs - Ks * xs / (1 + (Ks - 1) * xs)) := by
  have hder : HasDerivAt (fun xs ↦ Ks * xs / (1 + (Ks - 1) * xs)) _ xs :=
    ((hasDerivAt_id' _).const_mul Ks).fun_div (((hasDerivAt_id' _).const_mul (Ks - 1)).const_add 1) hne
  rw [hder.deriv]
  field_simp
  ring

/-- For positive cs, ys and xfs with ys ≠ xfs, the expression 1/((1 + cs·ys)²·(xfs − ys)) splits into the partial fractions [1/(xfs − ys) + cs/(1 + cs·ys)]/(1 + cs·xfs)² + cs/((1 + cs·xfs)·(1 + cs·ys)²). -/
theorem partial_fractions_of_reciprocal_vapour_rate (cs ys xfs : ℝ) (hcs : 0 < cs) (hys : 0 < ys) (hxfs : 0 < xfs)
    (hne : (1 + cs * ys) ^ 2 * (xfs - ys) ≠ 0) (hne1 : xfs - ys ≠ 0) :
    1 / ((1 + cs * ys) ^ 2 * (xfs - ys)) = (1 / (xfs - ys) + cs / (1 + cs * ys)) / (1 + cs * xfs) ^ 2 + cs / ((1 + cs * xfs) * (1 + cs * ys) ^ 2) := by
  field_simp
  ring

/-- With ys given by the full vapour relation and cs = (1 − Ks)/Ks, the factors 1 + cs·ys and 1 + (Ks − 1)·xs have product 1. -/
theorem vapour_and_pool_correction_factors_are_reciprocal (Ks xs : ℝ) (hKs : 0 < Ks) (hxs : 0 < xs) (hne : 1 + (Ks - 1) * xs ≠ 0) :
    (1 + (1 - Ks) / Ks * Ks * xs / (1 + (Ks - 1) * xs)) * (1 + (Ks - 1) * xs) = 1 := by
  grind

end CompositionOfThePoolAndVapour
